import Mathlib

/-!
# Phonon damping of an ordered adsorbate layer

Adsorbates on harmonic springs vibrate in phase along the normal of a cubic crystal's (111) surface. The crystal is a lossless elastic continuum, initially at rest and unstrained, and carries only outgoing waves. The layer starts with a vertical velocity and uncompressed bonds, and its motion is an underdamped oscillation.

p1, p2, p3 and q1, q2, q3 are the components of a wave's polarization and propagation vectors along the cube edges; s11 to s33 are the components of their symmetrized product. rs is the crystal's mass density, cs its longitudinal sound speed along the normal, z the depth into the crystal and t the time. gam is the energy decay rate and W the angular frequency of the damped oscillation. vt and wt are the layer velocity and the bond compression at time t, each divided by the initial layer velocity. al is the lattice spacing of a hexagonal layer.
-/

open Real

namespace PhononDampingOfAnOrderedAdsorbate

/-- The sum of the squares of all nine components of the symmetrized product of polarization and propagation vectors is half the sum of two terms: the product of the vectors' squared lengths and the square of their scalar product. -/
theorem sum_sq_symmetrized_product_polarization_propagation (p1 p2 p3 q1 q2 q3 s11 s12 s13 s22 s23 s33 : ℝ) (es11 : s11 = p1 * q1)
    (es12 : s12 = (p1 * q2 + p2 * q1) / 2) (es13 : s13 = (p1 * q3 + p3 * q1) / 2)
    (es22 : s22 = p2 * q2) (es23 : s23 = (p2 * q3 + p3 * q2) / 2) (es33 : s33 = p3 * q3) :
    s11 ^ 2 + s22 ^ 2 + s33 ^ 2 + 2 * (s12 ^ 2 + s13 ^ 2 + s23 ^ 2) = ((p1 ^ 2 + p2 ^ 2 + p3 ^ 2) * (q1 ^ 2 + q2 ^ 2 + q3 ^ 2) + (p1 * q1 + p2 * q2 + p3 * q3) ^ 2) / 2 := by
  subst es33 es23 es22 es13 es12 es11
  ring

/-- For the outgoing wave with displacement sin(t − z/cs) + (t − z/cs)², the force per area on the surface, −rs·cs² times the z derivative of the displacement at z = 0, equals rs·cs times the surface velocity. -/
theorem surface_load_eq_impedance_mul_velocity_for_sample_wave (t cs rs : ℝ) (ht : 0 < t) (hcs : 0 < cs) (hrs : 0 < rs) :
    (-rs) * cs ^ 2 * deriv (fun z ↦ sin (t - z / cs) + (t - z / cs) ^ 2) 0 = rs * cs * deriv (fun t ↦ sin (t - 0 / cs) + (t - 0 / cs) ^ 2) t := by
  have hder1 : HasDerivAt (fun z ↦ sin (t - z / cs) + (t - z / cs) ^ 2) _ 0 :=
    (((hasDerivAt_id' _).div_const cs).const_sub t).sin.fun_add ((((hasDerivAt_id' _).div_const cs).const_sub t).fun_pow 2)
  have hder2 : HasDerivAt (fun t ↦ sin (t - 0 / cs) + (t - 0 / cs) ^ 2) _ t :=
    ((hasDerivAt_id' _).sub_const (0 / cs)).sin.fun_add (((hasDerivAt_id' _).sub_const (0 / cs)).fun_pow 2)
  rw [hder1.deriv, hder2.deriv]
  field_simp
  ring

/-- For the damped oscillation, the time derivative of the scaled bond compression equals the scaled layer velocity minus gam times the scaled bond compression. -/
theorem deriv_compression_eq_velocity_sub_decay_rate_mul_compression (t gam W vt wt : ℝ) (ht : 0 < t) (hgam : 0 < gam) (hW : 0 < W)
    (evt : vt = exp ((-gam) * t / 2) * (cos (W * t) + gam / (2 * W) * sin (W * t)))
    (ewt : wt = exp ((-gam) * t / 2) * sin (W * t) / W) :
    deriv (fun t ↦ exp ((-gam) * t / 2) * sin (W * t) / W) t = vt - gam * wt := by
  subst ewt evt
  have hder : HasDerivAt (fun t ↦ exp ((-gam) * t / 2) * sin (W * t) / W) _ t :=
    ((((hasDerivAt_id' _).const_mul (-gam)).div_const 2).exp.fun_mul ((hasDerivAt_id' _).const_mul W).sin).div_const W
  rw [hder.deriv]
  field_simp
  ring

/-- For the damped oscillation, the time derivative of the scaled layer velocity equals −(W² + gam²/4) times the scaled bond compression, where W² + gam²/4 is the squared angular frequency on a clamped substrate. -/
theorem deriv_layer_velocity_eq_neg_undamped_frequency_sq_mul_compression (t gam W wt : ℝ) (ht : 0 < t) (hgam : 0 < gam) (hW : 0 < W)
    (ewt : wt = exp ((-gam) * t / 2) * sin (W * t) / W) :
    deriv (fun t ↦ exp ((-gam) * t / 2) * (cos (W * t) + gam / (2 * W) * sin (W * t))) t = (-(W ^ 2 + gam ^ 2 / 4)) * wt := by
  subst ewt
  have hder : HasDerivAt (fun t ↦ exp ((-gam) * t / 2) * (cos (W * t) + gam / (2 * W) * sin (W * t))) _ t :=
    (((hasDerivAt_id' _).const_mul (-gam)).div_const 2).exp.fun_mul (((hasDerivAt_id' _).const_mul W).cos.fun_add (((hasDerivAt_id' _).const_mul W).sin.const_mul (gam / (2 * W))))
  rw [hder.deriv]
  field_simp
  ring

/-- For a hexagonal layer with one adsorbate per cell, the square of the shortest nonzero reciprocal lattice vector's length, 4π/(√3·al), equals 8π²/√3 times the areal density 2/(√3·al²). -/
theorem hexagonal_reciprocal_length_sq_eq_const_mul_areal_density (al : ℝ) (hal : 0 < al) :
    (4 * π / (√3 * al)) ^ 2 = 8 * π ^ 2 / √3 * (2 / (√3 * al ^ 2)) := by
  ring

end PhononDampingOfAnOrderedAdsorbate
